import Mathlib

/-!
# Traversal time in tunnelling: sidebands, transmission and image build-up

An electron of mass m tunnels through an opaque rectangular barrier of width d, with decay constant κ. Φ is the barrier height above the electron energy.

Sideband theorems: the barrier is weakly modulated by V₁ cos ωt, with ħω ≪ Φ. Here w is ω, v is V₁/ħ, and s is the traversal time up to a given depth, m/(ħκ) times that depth. Sideband amplitudes are taken relative to the unmodulated wave at the same depth.

Transmission theorems: ħ = 1, y is Φ, and x is the electron energy above the band bottom of the metal on either side. b is √m·d for the exponential factor alone and √(2m)·d when the prefactor is included.

Last theorem: the electron couples uniformly to a plasmon of frequency ωs, and κ₁ is the decay constant with one plasmon present. Here b is κd and y is ħωs/Φ.
-/

open Real

namespace TraversalTimeInTunnellingSidebandsTransmission

/-- The amplitude a₊ = −(V₁/2ħω)(exp(ωs) − 1) of the upper sideband, relative to the unmodulated wave at the same depth, satisfies da₊/ds = ωa₊ − V₁/(2ħ). -/
theorem deriv_upper_sideband_relative_amplitude (s w v : ℝ) (hs : 0 < s) (hw : 0 < w) (hv : 0 < v) :
    deriv (fun s ↦ (-(v / (2 * w))) * (exp (w * s) - 1)) s = w * ((-(v / (2 * w))) * (exp (w * s) - 1)) - v / 2 := by
  have hder : HasDerivAt (fun s ↦ (-(v / (2 * w))) * (exp (w * s) - 1)) _ s :=
    (((hasDerivAt_id' _).const_mul w).exp.sub_const 1).const_mul (-(v / (2 * w)))
  rw [hder.deriv]
  field_simp
  ring

/-- The amplitude a₋ = (V₁/2ħω)(exp(−ωs) − 1) of the lower sideband, relative to the unmodulated wave at the same depth, satisfies da₋/ds = −ωa₋ − V₁/(2ħ). -/
theorem deriv_lower_sideband_relative_amplitude (s w v : ℝ) (hs : 0 < s) (hw : 0 < w) (hv : 0 < v) :
    deriv (fun s ↦ v / (2 * w) * (exp ((-w) * s) - 1)) s = (-w) * (v / (2 * w)) * (exp ((-w) * s) - 1) - v / 2 := by
  have hder : HasDerivAt (fun s ↦ v / (2 * w) * (exp ((-w) * s) - 1)) _ s :=
    (((hasDerivAt_id' _).const_mul (-w)).exp.sub_const 1).const_mul (v / (2 * w))
  rw [hder.deriv]
  field_simp
  ring

/-- Minus one half of the derivative of the tunnelling exponent −2κd with respect to the barrier height equals the traversal time md/κ, in units with ħ = 1. -/
theorem neg_half_deriv_tunnelling_exponent_eq_traversal_time (y b : ℝ) (hy : 0 < y) (hb : 0 < b) :
    (-deriv (fun y ↦ (-2) * √(2 * y) * b) y) / 2 = b / √(2 * y) := by
  have hder : HasDerivAt (fun y ↦ (-2) * √(2 * y) * b) _ y :=
    ((((hasDerivAt_id' _).const_mul 2).sqrt (by positivity)).const_mul (-2)).mul_const b
  rw [hder.deriv]
  ring

/-- When the transmission includes its prefactor 16xy/(x + y)², minus one half of the derivative of its logarithm with respect to the barrier height y equals the traversal time minus ½[1/y − 2/(x + y)], in units with ħ = 1. -/
theorem neg_half_deriv_log_transmission_with_prefactor (x y b : ℝ) (hx : 0 < x) (hy : 0 < y) (hb : 0 < b) :
    (-deriv (fun y ↦ log (16 * x * y / (x + y) ^ 2) - 2 * √y * b) y) / 2 = b / (2 * √y) - (1 / y - 2 / (x + y)) / 2 := by
  have hder : HasDerivAt (fun y ↦ log (16 * x * y / (x + y) ^ 2) - 2 * √y * b) _ y :=
    ((((hasDerivAt_id' _).const_mul (16 * x)).fun_div (((hasDerivAt_id' _).const_add x).fun_pow 2) (by positivity)).log (by positivity)).fun_sub ((((hasDerivAt_id' _).sqrt (by positivity)).const_mul 2).mul_const b)
  rw [hder.deriv]
  field_simp
  ring

/-- The number of image build-up lengths 1/(κ₁ − κ) in the barrier width, (κ₁ − κ)d, equals 2ωsτ/(1 + √(1 + ħωs/Φ)), where τ = md/(ħκ) is the traversal time. -/
theorem image_buildup_lengths_in_gap_eq (y b : ℝ) (hy : 0 < y) (hb : 0 < b) :
    b * (√(1 + y) - 1) = 2 * (b * y / 2) / (1 + √(1 + y)) := by
  grind

end TraversalTimeInTunnellingSidebandsTransmission
